import Mathlib

/-!
# Self-heating and the apparent activation energy in electromigration tests

A uniform metal line carries a fixed current density j in an oven at absolute temperature Ts (Tb for a second oven). Its resistivity at temperature T is ρ′·(T + th), with slope ρ′ and offset th. Per unit length it loses the power (T − Ts)/R, with constant thermal resistance R. With cross-section S, xs = R·S·ρ′·j², so R times the net heating power per unit length is xs·(T + th) − (T − Ts). A deviation from the steady temperature is us. By Black's law, the mean log lifetime is Es/(ks·T) plus a temperature-independent term, with Es the true activation energy and ks Boltzmann's constant. The apparent activation energy is its slope against bs = 1/(ks·Ts) at fixed j. The theorems take all parameters positive, including th and us; a physical steady state also needs xs < 1.
-/

open Real

namespace SelfHeatingAndTheApparentActivation

/-- For xs ≠ 1, Joule heating and heat loss cancel at the line temperature T = (Ts + xs·th)/(1 − xs). -/
theorem steady_temperature_balances_heat (Ts th xs : ℝ) (hTs : 0 < Ts) (hth : 0 < th) (hxs : 0 < xs) (hne : 1 - xs ≠ 0) :
    xs * ((Ts + xs * th) / (1 - xs) + th) - ((Ts + xs * th) / (1 - xs) - Ts) = 0 := by
  field_simp
  ring

/-- The steady line temperature minus the oven temperature equals xs·(Ts + th)/(1 − xs). -/
theorem steady_temperature_rise_above_oven (Ts th xs : ℝ) (hTs : 0 < Ts) (hth : 0 < th) (hxs : 0 < xs) (hne : 1 - xs ≠ 0) :
    (Ts + xs * th) / (1 - xs) - Ts = xs * (Ts + th) / (1 - xs) := by
  field_simp
  ring

/-- At the steady temperature, T + th = (Ts + th)/(1 − xs). Up to the common factor ρ′, this says that the line's resistivity is its value at the oven temperature divided by 1 − xs. -/
theorem steady_resistivity_eq_oven_resistivity_div_one_sub_xs (Ts th xs : ℝ) (hTs : 0 < Ts) (hth : 0 < th) (hxs : 0 < xs) (hne : 1 - xs ≠ 0) :
    (Ts + xs * th) / (1 - xs) + th = (Ts + th) / (1 - xs) := by
  field_simp
  ring

/-- When the line is hotter than its steady temperature by us, R times the net heating power per unit length equals −(1 − xs)·us. -/
theorem net_heating_linear_in_temperature_deviation (Ts th us xs : ℝ) (hTs : 0 < Ts) (hth : 0 < th) (hus : 0 < us) (hxs : 0 < xs)
    (hne : 1 - xs ≠ 0) :
    xs * ((Ts + xs * th) / (1 - xs) + us + th) - ((Ts + xs * th) / (1 - xs) + us - Ts) = (-(1 - xs)) * us := by
  field_simp
  ring

/-- With T the steady line temperature, the derivative of Es/(ks·T) with respect to bs, which is the apparent activation energy, equals Es·(Ts/T)²/(1 − xs). -/
theorem apparent_activation_energy_from_line_temperature (Ts th Es ks xs : ℝ) (hTs : 0 < Ts) (hth : 0 < th) (hEs : 0 < Es) (hks : 0 < ks)
    (hxs : 0 < xs) (hne : 1 - xs ≠ 0) (hne1 : (Ts + xs * th) / (1 - xs) ≠ 0) :
    deriv (fun bs ↦ Es * (1 - xs) / (ks * (1 / (ks * bs) + xs * th))) (1 / (ks * Ts)) = Es * (Ts / ((Ts + xs * th) / (1 - xs))) ^ 2 / (1 - xs) := by
  have hder : HasDerivAt (fun bs ↦ Es * (1 - xs) / (ks * (1 / (ks * bs) + xs * th))) _ (1 / (ks * Ts)) :=
    (hasDerivAt_const _ (Es * (1 - xs))).fun_div ((((hasDerivAt_const _ 1).fun_div ((hasDerivAt_id' _).const_mul ks) (by positivity)).add_const (xs * th)).const_mul ks) (by positivity)
  rw [hder.deriv]
  field_simp
  ring

/-- In terms of the oven temperature, the apparent activation energy equals Es·(1 − xs)·Ts²/(Ts + xs·th)². -/
theorem apparent_activation_energy_from_oven_temperature (Ts th Es ks xs : ℝ) (hTs : 0 < Ts) (hth : 0 < th) (hEs : 0 < Es) (hks : 0 < ks)
    (hxs : 0 < xs) :
    deriv (fun bs ↦ Es * (1 - xs) / (ks * (1 / (ks * bs) + xs * th))) (1 / (ks * Ts)) = Es * (1 - xs) * Ts ^ 2 / (Ts + xs * th) ^ 2 := by
  have hder : HasDerivAt (fun bs ↦ Es * (1 - xs) / (ks * (1 / (ks * bs) + xs * th))) _ (1 / (ks * Ts)) :=
    (hasDerivAt_const _ (Es * (1 - xs))).fun_div ((((hasDerivAt_const _ 1).fun_div ((hasDerivAt_id' _).const_mul ks) (by positivity)).add_const (xs * th)).const_mul ks) (by positivity)
  rw [hder.deriv]
  field_simp
  ring

/-- One minus the ratio of apparent to true activation energy, the ratio being (1 − xs)·Ts²/(Ts + xs·th)², equals xs·(Ts·(Ts + 2·th) + xs·th²)/(Ts + xs·th)². -/
theorem relative_shortfall_of_apparent_activation_energy (Ts th xs : ℝ) (hTs : 0 < Ts) (hth : 0 < th) (hxs : 0 < xs) :
    1 - (1 - xs) * Ts ^ 2 / (Ts + xs * th) ^ 2 = xs * (Ts * (Ts + 2 * th) + xs * th ^ 2) / (Ts + xs * th) ^ 2 := by
  field_simp
  ring

/-- The squared ratio (Ts/T)² of oven temperature to steady line temperature has the derivative −2·(1 + th/Ts) with respect to xs at xs = 0. -/
theorem squared_temperature_ratio_slope_at_zero_heating (Ts th : ℝ) (hTs : 0 < Ts) (hth : 0 < th) (hne : Ts + 0 * th ≠ 0) :
    deriv (fun xs ↦ (Ts * (1 - xs) / (Ts + xs * th)) ^ 2) 0 = (-2) * (1 + th / Ts) := by
  have hder : HasDerivAt (fun xs ↦ (Ts * (1 - xs) / (Ts + xs * th)) ^ 2) _ 0 :=
    ((((hasDerivAt_id' _).const_sub 1).const_mul Ts).fun_div (((hasDerivAt_id' _).mul_const th).const_add Ts) (by positivity)).fun_pow 2
  rw [hder.deriv]
  grind

/-- For two ovens at Ts and Tb with the same xs, the difference of the inverse steady line temperatures equals 1/Ts − 1/Tb times the factor (1 − xs)·Ts·Tb/((Ts + xs·th)·(Tb + xs·th)). -/
theorem inverse_line_temperature_difference_between_two_ovens (Ts th Tb xs : ℝ) (hTs : 0 < Ts) (hth : 0 < th) (hTb : 0 < Tb) (hxs : 0 < xs) :
    (1 - xs) / (Ts + xs * th) - (1 - xs) / (Tb + xs * th) = (1 / Ts - 1 / Tb) * (1 - xs) * Ts * Tb / ((Ts + xs * th) * (Tb + xs * th)) := by
  field_simp
  ring

end SelfHeatingAndTheApparentActivation
